import Mathlib

/-!
# Crystal resistance and mean residence time in an adsorbing packed bed

A trace adsorbate flows through a packed bed of macroporous pellets made of adsorbing crystals. The system is linear and isothermal; s is the Laplace variable.

Pellet (first theorem): w = s, p is the macropore fraction, A = (1 − p)·K_c with isotherm slope K_c, and ta = r_c²/(15·D_c) with crystal radius r_c and diffusivity D_c. To first order in s, the local amount per pellet volume over the macropore gas concentration is p + A·(1 − w·ta).

Bed (second theorem): L is the length, v the interstitial velocity, D_L the axial dispersion coefficient. Here w = s·L/v, d = D_L/(v·L), b is the pellet volume over the void volume, and K0 is the equilibrium amount per pellet volume over the gas concentration. The transformed gas concentration over the transformed pellet amount is taken as 1/K0 + w·ta, where ta is the total mass-transfer resistance times v/L.
-/

open Real

namespace CrystalResistanceAndMeanResidenceTime

/-- The reciprocal of the first-order ratio of pellet amount to macropore gas concentration has slope A·ta/(p + A)² in the Laplace variable at zero. This slope is the crystals' contribution to the mass-transfer resistance. -/
theorem crystal_resistance_from_reciprocal_pellet_capacity (ta p A : ℝ) (hta : 0 < ta) (hp : 0 < p) (hA : 0 < A) (hne : p + A * (1 - 0 * ta) ≠ 0) :
    deriv (fun w ↦ 1 / (p + A * (1 - w * ta))) 0 = A * ta / (p + A) ^ 2 := by
  have hder : HasDerivAt (fun w ↦ 1 / (p + A * (1 - w * ta))) _ 0 :=
    (hasDerivAt_const _ 1).fun_div (((((hasDerivAt_id' _).mul_const ta).const_sub 1).const_mul A).const_add p) (by positivity)
  rw [hder.deriv]
  ring

/-- The negative slope at w = 0 of the logarithm of the bed's outlet-to-inlet transform ratio is 1 + b·K0. This is the mean residence time in units of L/v. -/
theorem mean_residence_time_from_log_transfer_function (d b K0 ta : ℝ) (hd : 0 < d) (hb : 0 < b) (hK0 : 0 < K0) (hta : 0 < ta)
    (hne : 1 / K0 + 0 * ta ≠ 0) :
    -deriv (fun w ↦ (1 - √(1 + 4 * d * (w + b * w / (1 / K0 + w * ta)))) / (2 * d)) 0 = 1 + b * K0 := by
  have hder : HasDerivAt (fun w ↦ (1 - √(1 + 4 * d * (w + b * w / (1 / K0 + w * ta)))) / (2 * d)) _ 0 :=
    ((((((hasDerivAt_id' _).fun_add (((hasDerivAt_id' _).const_mul b).fun_div (((hasDerivAt_id' _).mul_const ta).const_add (1 / K0)) (by positivity))).const_mul (4 * d)).const_add 1).sqrt (by positivity)).const_sub 1).div_const (2 * d)
  rw [hder.deriv]
  grind

end CrystalResistanceAndMeanResidenceTime
